import Mathlib

/-!
# Hydrogen-bond adhesion with independent sites: the bridged fraction and its derivative

Two flat surfaces in contact share n equivalent sites per unit area, in equilibrium at temperature T, with β = 1/(k_B T). Each site is either open, with zero free energy, or bridged by a hydrogen bond across the gap, which lowers the free energy by G. The sites are assumed independent, so the bridges contribute W₀ = n k_B T ln(1 + exp(βG)) to the reversible work of adhesion. The bridged fraction is θ₀ = (1/n) ∂W₀/∂G.

In the theorems, x is the dimensionless bond strength βG, assumed positive, and th is θ₀ = 1/(1 + exp(−x)), an expression taken as a hypothesis. The function log(1 + exp x), with log the natural logarithm, is W₀/(n k_B T). Derivatives are taken with respect to x; at fixed temperature, a derivative with respect to G is β times that with respect to x.
-/

open Real

namespace HydrogenBondAdhesionWithIndependentSites

/-- For x = βG > 0, the derivative with respect to x of the reduced work of adhesion W₀/(n k_B T) = ln(1 + exp x) equals the bridged fraction θ₀ = 1/(1 + exp(−x)). -/
theorem deriv_reduced_adhesion_work_eq_bridged_fraction (x th : ℝ) (hx : 0 < x) (eth : th = 1 / (1 + exp (-x))) :
    deriv (fun x ↦ log (1 + exp x)) x = th := by
  subst eth
  have hder : HasDerivAt (fun x ↦ log (1 + exp x)) _ x :=
    ((hasDerivAt_id' _).exp.const_add 1).log (by positivity)
  rw [hder.deriv]
  simp only [Real.exp_add, Real.exp_sub, Real.exp_neg]
  field_simp
  ring

/-- For x = βG > 0, the derivative with respect to x of the bridged fraction θ₀ = 1/(1 + exp(−x)) equals θ₀(1 − θ₀), the product of the bridged and open fractions. -/
theorem deriv_bridged_fraction_eq_bridged_times_open_fraction (x th : ℝ) (hx : 0 < x) (eth : th = 1 / (1 + exp (-x))) :
    deriv (fun x ↦ 1 / (1 + exp (-x))) x = th * (1 - th) := by
  subst eth
  have hder : HasDerivAt (fun x ↦ 1 / (1 + exp (-x))) _ x :=
    (hasDerivAt_const _ 1).fun_div ((hasDerivAt_id' _).fun_neg.exp.const_add 1) (by positivity)
  rw [hder.deriv]
  field_simp
  ring

end HydrogenBondAdhesionWithIndependentSites
